import Mathlib

/-!
# Hole collection and transport in a uniform n-type base

A uniform n-type semiconductor base lies between a junction at x = 0, a perfect sink for excess holes, and a recombining surface at x = w. Here x is the distance from the junction, w the base width, d the hole diffusivity and v the surface recombination velocity. Bulk recombination is zero. At low injection, the probability that a hole created at x is collected by the junction is taken as (1 + v(w − x)/d)/(1 + vw/d).

At high injection, a is the donor density, and the excess hole density is given the sample profile x², in matching units. The equilibrium hole density is neglected, and neutrality makes the electron density a + x². The electron quasi-Fermi level is flat, which fixes the field that makes the holes drift.
-/

open Real

namespace HoleCollectionAndTransportInA

/-- The low-injection collection probability equals 1 at the junction. -/
theorem collection_probability_at_junction_eq_one (w d v : ℝ) (hw : 0 < w) (hd : 0 < d) (hv : 0 < v) :
    (1 + v * (w - 0) / d) / (1 + v * w / d) = 1 := by
  field_simp
  ring

/-- At every x > 0, the hole diffusivity times the slope of the low-injection collection probability equals minus the surface recombination velocity times the collection probability at the surface. At x = w this is the boundary condition of the recombining surface. -/
theorem diffusivity_mul_collection_slope_eq_surface_loss (x w d v : ℝ) (hx : 0 < x) (hw : 0 < w) (hd : 0 < d) (hv : 0 < v) :
    d * deriv (fun x ↦ (1 + v * (w - x) / d) / (1 + v * w / d)) x = (-v) * ((1 + v * (w - w) / d) / (1 + v * w / d)) := by
  have hder : HasDerivAt (fun x ↦ (1 + v * (w - x) / d) / (1 + v * w / d)) _ x :=
    (((((hasDerivAt_id' _).const_sub w).const_mul v).div_const d).const_add 1).div_const (1 + v * w / d)
  rw [hder.deriv]
  field_simp
  ring

/-- For the excess hole density x², the diffusion and drift terms of the hole flux toward the junction, each divided by the diffusivity, add up to the excess-density gradient times (a + 2x²)/(a + x²). -/
theorem diffusion_add_drift_eq_enhanced_gradient_for_quadratic_profile (x a : ℝ) (hx : 0 < x) (ha : 0 < a) :
    deriv (fun x ↦ x ^ 2) x + x ^ 2 * deriv (fun x ↦ a + x ^ 2) x / (a + x ^ 2) = (a + 2 * x ^ 2) / (a + x ^ 2) * deriv (fun x ↦ x ^ 2) x := by
  have hder1 : HasDerivAt (fun x ↦ x ^ 2) _ x :=
    (hasDerivAt_id' _).fun_pow 2
  have hder2 : HasDerivAt (fun x ↦ a + x ^ 2) _ x :=
    ((hasDerivAt_id' _).fun_pow 2).const_add a
  rw [hder1.deriv, hder2.deriv]
  field_simp
  ring

end HoleCollectionAndTransportInA
